import Mathlib

/-!
# Quadrature current and image rejection of an imperfect 90-degree optical hybrid

A linear 90-degree optical hybrid mixes a signal with a local oscillator in two channels, k = I, Q, without noise or reflections. With constant parts subtracted, the photocurrents are A_k sin(ψ − θ_k), where ψ is the beat phase and θ_k is the oscillator path phase relative to the signal path. The gain ratio is g = A_Q/A_I. The phase error ee is defined by θ_Q − θ_I = π/2 − ee, with |ee| < π/2. Further, th = θ_I and ph = ψ − θ_I − π/2, all in radians.

Gain and phase errors produce an image line at the opposite beat frequency. Over a window holding a whole, nonzero number of half beat periods, the image power divided by the wanted line's power is 1/ρ = (P2 + Q2)/(1 + P2·Q2), where ρ is the image rejection ratio, P2 = tanh²((ln g)/2) and Q2 = tan²(ee/2).
-/

open Real

namespace QuadratureCurrentAndImageRejectionOf

/-- For a positive phase error ee, the factor sin(ψ − θ_Q) of the quadrature current, with ψ = ph + th + π/2 and θ_Q = th + π/2 − ee, equals sin(ph + ee). -/
theorem quadrature_current_phase_shifted_by_phase_error (ph th ee : ℝ) (hee : 0 < ee) :
    sin (ph + th + π / 2 - (th + π / 2 - ee)) = sin (ph + ee) := by
  ring

/-- For positive P2 and Q2, the derivative of the inverse image rejection ratio (P2 + Q2)/(1 + P2·Q2) with respect to the gain error parameter P2, at fixed Q2, is (1 − Q2²)/(1 + P2·Q2)². -/
theorem deriv_inverse_image_rejection_wrt_gain_error_parameter (P2 Q2 : ℝ) (hP2 : 0 < P2) (hQ2 : 0 < Q2) :
    deriv (fun P2 ↦ (P2 + Q2) / (1 + P2 * Q2)) P2 = (1 - Q2 ^ 2) / (1 + P2 * Q2) ^ 2 := by
  have hder : HasDerivAt (fun P2 ↦ (P2 + Q2) / (1 + P2 * Q2)) _ P2 :=
    ((hasDerivAt_id' _).add_const Q2).fun_div (((hasDerivAt_id' _).mul_const Q2).const_add 1) (by positivity)
  rw [hder.deriv]
  ring

end QuadratureCurrentAndImageRejectionOf
